import Mathlib

/-!
# Phase region boundaries and tangent plane intercepts

Two phase regions of a composition diagram meet at fixed temperature and pressure. The diagram has r independent mole fractions. The regions have n phases in common; from one to the other, dp phases appear and dm disappear. On the shared boundary all n + dp + dm phases touch one tangent plane, but only the common ones are present. The compositions of the touching phases are affinely independent. A transversal flat section through the diagram has dimension s.

In a ternary model, a phase has a molar Gibbs energy quadratic in two mole fractions, with second derivative k along each and its minimum at (a, b). Its tangent plane has slopes u and v along the first and second mole fraction. The intercept of this plane where both mole fractions are zero, minus the minimum Gibbs energy of the phase, is wgen.
-/

open Real

namespace PhaseRegionBoundariesAndTangentPlane

/-- The r + 1 − (n + dp + dm) free slopes of the tangent plane and the n − 1 free phase amounts add up to r − dp − dm, the dimension of the shared boundary. -/
theorem boundary_dimension_from_free_slopes_and_amounts (r n dp dm : ℝ) (hr : 0 < r) (hn : 0 < n) (hdp : 0 < dp) (hdm : 0 < dm) :
    r + 1 - (n + dp + dm) + (n - 1) = r - dp - dm := by
  ring

/-- Lowering the boundary dimension r − dp − dm by r − s, as a transversal section does, gives s − dp − dm. -/
theorem boundary_dimension_in_transversal_section (r s dp dm : ℝ) (hr : 0 < r) (hs : 0 < s) (hdp : 0 < dp) (hdm : 0 < dm) :
    r - dp - dm - (r - s) = s - dp - dm := by
  ring

/-- Evaluated at the point of tangency (a + u/k, b + v/k), the intercept relative to the minimum Gibbs energy of the phase is −ua − vb − (u² + v²)/(2k). -/
theorem tangent_plane_intercept_of_quadratic_phase (k u v a b wgen : ℝ) (hk : 0 < k) (hu : 0 < u) (hv : 0 < v) (ha : 0 < a) (hb : 0 < b)
    (ewgen : wgen = k / 2 * ((a + u / k - a) ^ 2 + (b + v / k - b) ^ 2) - u * (a + u / k) - v * (b + v / k)) :
    wgen = (-u) * a - v * b - (u ^ 2 + v ^ 2) / (2 * k) := by
  subst ewgen
  field_simp
  ring

end PhaseRegionBoundariesAndTangentPlane
